import Mathlib

/-!
# Band edge under a circular low-barrier patch in a metal–semiconductor contact

A metal contacts an n-type semiconductor with band bending v and depletion width w. In the depletion approximation the conduction-band edge, in volts above its bulk value, is v(1 − z/w)² at depth z ≤ w. A circular patch of radius R lowers the barrier by d. With the space charge held fixed, the resulting band-edge lowering obeys Laplace's equation and follows from the half-space Green's function vanishing on the interface. In that function z is the observation depth, zp the source depth, and r the distance between the two points parallel to the interface. With t = z/R and L = R/w, the band edge on the patch axis is v(1 − Lt)² − d(1 − t/√(1 + t²)) for Lt ≤ 1. If the depletion edge may instead move, a is its displacement away from the metal.
-/

open Real

namespace BandEdgeUnderACircularLow

/-- For r, z > 0, the derivative of the half-space Green's function with respect to the source depth zp, taken at the interface zp = 0, is z/[2π(r² + z²)^(3/2)]. -/
theorem green_function_source_depth_derivative_at_interface (r z : ℝ) (hr : 0 < r) (hz : 0 < z) (hne : √(r ^ 2 + (z - 0) ^ 2) ≠ 0)
    (hne1 : √(r ^ 2 + (z + 0) ^ 2) ≠ 0) :
    deriv (fun zp ↦ (1 / √(r ^ 2 + (z - zp) ^ 2) - 1 / √(r ^ 2 + (z + zp) ^ 2)) / (4 * π)) 0 = z / (2 * π * (√(r ^ 2 + z ^ 2)) ^ 3) := by
  have hder : HasDerivAt (fun zp ↦ (1 / √(r ^ 2 + (z - zp) ^ 2) - 1 / √(r ^ 2 + (z + zp) ^ 2)) / (4 * π)) _ 0 :=
    (((hasDerivAt_const _ 1).fun_div (((((hasDerivAt_id' _).const_sub z).fun_pow 2).const_add (r ^ 2)).sqrt (by positivity)) (by positivity)).fun_sub ((hasDerivAt_const _ 1).fun_div (((((hasDerivAt_id' _).const_add z).fun_pow 2).const_add (r ^ 2)).sqrt (by positivity)) (by positivity))).div_const (4 * π)
  rw [hder.deriv]
  ring

/-- The band-edge parabola v(1 − z/w)² of the uniform junction, continued to the displaced depletion edge z = w + a with a > 0, has slope 2va/w² there. -/
theorem band_parabola_slope_at_displaced_depletion_edge (a w v : ℝ) (ha : 0 < a) (hw : 0 < w) (hv : 0 < v) :
    deriv (fun z ↦ v * (1 - z / w) ^ 2) (w + a) = 2 * v * a / w ^ 2 := by
  have hder : HasDerivAt (fun z ↦ v * (1 - z / w) ^ 2) _ (w + a) :=
    ((((hasDerivAt_id' _).div_const w).const_sub 1).fun_pow 2).const_mul v
  rw [hder.deriv]
  grind

/-- At reduced depth t > 0, the expression for the band edge on the patch axis minus its interface value v − d equals t/√(1 + t²) times d − 2vL(1 − Lt/2)√(1 + t²). -/
theorem axial_band_edge_minus_interface_value_factorization (d v t L : ℝ) (hd : 0 < d) (hv : 0 < v) (ht : 0 < t) (hL : 0 < L) :
    v * (1 - L * t) ^ 2 - d * (1 - t / √(1 + t ^ 2)) - (v - d) = t / √(1 + t ^ 2) * (d - 2 * v * L * (1 - L * t / 2) * √(1 + t ^ 2)) := by
  field_simp
  ring

end BandEdgeUnderACircularLow
